import Mathlib

/-!
# Coleman–Weinberg potential of massless scalar electrodynamics and its analogue in superconductors

Massless scalar electrodynamics (ħ=c=1, Heaviside–Lorentz units) is treated at one loop in Landau gauge. Here ec is the charge, phi the constant background field, lam the coupling in the classical potential lam·phi⁴/24, and Lam the momentum cutoff. For large Lam, a fluctuation of mass m adds J(m) = m²·Lam²/(32π²) + m⁴[ln(m²/Lam²) − 1/2]/(64π²) to the potential. The fluctuations are two scalars, with squared masses lam·phi²/2 and lam·phi²/6, and three vector polarisations of mass ec·phi. For lam of order ec⁴, the renormalised potential is V(phi) = Bc·phi⁴[ln(phi²/v²) − 1/2], where Bc = 3ec⁴/(64π²) and v locates its minimum.

In a strongly type-I superconductor, fr is the Ginzburg–Landau free-energy density divided by its energy-density scale, eta the uniform dimensionless order parameter, and tr = (T−T₀)/T₀ the reduced temperature, T₀ being the normal phase's stability limit. Thermal magnetic fluctuations contribute the term −gam·eta³ to fr.
-/

open Real

namespace ColemanWeinbergPotentialOfMasslessScalar

/-- The coefficients of phi⁴·ln(phi²) from the two scalar fluctuations, (lam/2)²/(64π²) and (lam/6)²/(64π²), add up to (5/18)·lam²/(64π²). -/
theorem scalar_loop_log_coefficient (lam : ℝ) (hlam : 0 < lam) :
    ((lam / 2) ^ 2 + (lam / 6) ^ 2) / (64 * π ^ 2) = 5 / 18 * lam ^ 2 / (64 * π ^ 2) := by
  ring

/-- The contribution 3J(ec·phi) of the three vector polarisations equals the term 3ec²·Lam²·phi²/(32π²), quadratic in the field, plus Bc·phi⁴[ln(ec²·phi²/Lam²) − 1/2]. -/
theorem vector_loop_contribution_to_potential (Lam phi ec Bc : ℝ) (hLam : 0 < Lam) (hphi : 0 < phi) (hec : 0 < ec)
    (eBc : Bc = 3 * ec ^ 4 / (64 * π ^ 2)) :
    3 * ((ec * phi) ^ 2 * Lam ^ 2 / (32 * π ^ 2) + (ec * phi) ^ 4 * (log ((ec * phi) ^ 2 / Lam ^ 2) - 1 / 2) / (64 * π ^ 2)) = 3 * ec ^ 2 * Lam ^ 2 * phi ^ 2 / (32 * π ^ 2) + Bc * phi ^ 4 * (log (ec ^ 2 * phi ^ 2 / Lam ^ 2) - 1 / 2) := by
  subst eBc
  ring

/-- At phi = v, the renormalised potential V takes the value −Bc·v⁴/2. -/
theorem coleman_weinberg_potential_value_at_v (v ec Bc : ℝ) (hv : 0 < v) (hec : 0 < ec) (eBc : Bc = 3 * ec ^ 4 / (64 * π ^ 2)) :
    3 * ec ^ 4 / (64 * π ^ 2) * v ^ 4 * (log (v ^ 2 / v ^ 2) - 1 / 2) = (-Bc) * v ^ 4 / 2 := by
  subst eBc
  simp
  ring

/-- For positive eta, gam and tr, the scaled free-energy density fr = tr·eta² − gam·eta³ + eta⁴/2 can be written as eta²(eta − gam)²/2 + (tr − gam²/2)·eta². -/
theorem free_energy_with_cubic_term_completed_square (eta gam tr fr : ℝ) (heta : 0 < eta) (hgam : 0 < gam) (htr : 0 < tr)
    (efr : fr = tr * eta ^ 2 - gam * eta ^ 3 + eta ^ 4 / 2) :
    fr = eta ^ 2 * (eta - gam) ^ 2 / 2 + (tr - gam ^ 2 / 2) * eta ^ 2 := by
  subst efr
  ring

end ColemanWeinbergPotentialOfMasslessScalar
